import Mathlib

/-!
# Pulsed XeF₂ etching of silicon: gas consumption and average etch rate

In each etch cycle, a chamber is filled with XeF₂ and closed for an exposure, then pumped out and refilled. The gas is ideal, well mixed and at constant temperature. Only silicon consumes XeF₂, the etch depth is proportional to the amount consumed, and no etching occurs during pumping and refilling. Every cycle starts with the same XeF₂ density.

Vs is the gas volume, As the exposed silicon area, ss the probability that an XeF₂ molecule striking the silicon is consumed, vs the mean molecular speed, ns the number density of XeF₂ at the start of the exposure, and tt the time since the chamber was closed. With the decay time τ = 4·Vs/(ss·vs·As), x is the exposure time divided by τ, and d is the pump-and-refill time divided by τ. The etch rate averaged over a cycle, divided by the initial etch rate, is (1 − exp(−x))/(x + d).
-/

open Real

namespace PulsedXefEtchingOfSiliconGas

/-- If the XeF₂ density decays as ns·exp(−ss·vs·As·tt/(4·Vs)), the number of XeF₂ molecules in the chamber falls at a rate of ss·vs·As/4 times the momentary density. -/
theorem exponential_decay_satisfies_xef2_balance (Vs As ss vs ns tt : ℝ) (hVs : 0 < Vs) (hAs : 0 < As) (hss : 0 < ss) (hvs : 0 < vs)
    (hns : 0 < ns) (htt : 0 < tt) :
    deriv (fun tt ↦ Vs * ns * exp ((-ss) * vs * As * tt / (4 * Vs))) tt = (-(ss * vs * As / 4)) * ns * exp ((-ss) * vs * As * tt / (4 * Vs)) := by
  have hder : HasDerivAt (fun tt ↦ Vs * ns * exp ((-ss) * vs * As * tt / (4 * Vs))) _ tt :=
    (((hasDerivAt_id' _).const_mul ((-ss) * vs * As)).div_const (4 * Vs)).exp.const_mul (Vs * ns)
  rw [hder.deriv]
  field_simp

/-- The derivative with respect to x of the cycle-averaged etch rate, taken relative to the initial rate, is exp(−x)·(d − (exp(x) − 1 − x))/(x + d)². -/
theorem deriv_of_relative_average_etch_rate (x d : ℝ) (hx : 0 < x) (hd : 0 < d) :
    deriv (fun x ↦ (1 - exp (-x)) / (x + d)) x = exp (-x) * (d - (exp x - 1 - x)) / (x + d) ^ 2 := by
  have hder : HasDerivAt (fun x ↦ (1 - exp (-x)) / (x + d)) _ x :=
    ((hasDerivAt_id' _).fun_neg.exp.const_sub 1).fun_div ((hasDerivAt_id' _).add_const d) (by positivity)
  rw [hder.deriv]
  simp only [Real.exp_add, Real.exp_sub, Real.exp_neg]
  field_simp
  ring

end PulsedXefEtchingOfSiliconGas
